import Mathlib

/-!
# Reverse-bias leakage through a polar InAlN barrier

Electrons leak from a gate through an InAlN barrier into a channel on GaN. In units of kT, et and ec are the energies of a trap level and a transport level, and mg and mc the electrochemical potentials of gate and channel. The levels have occupations ft and fc. Detailed balance gives the ratio of capture to emission coefficient as exp(ec − et).

The reverse bias V enters as qV/kT, called v or w. The barrier has thickness d and no space charge, so its field is F = F₀ + V/d, where F₀ is the field at zero bias. Further, u = qF₀d/kT, and s is the Poole–Frenkel barrier lowering at F₀ divided by kT. The Poole–Frenkel current relative to its value at F₀ is (1 + w/u)·exp(s(√(1 + w/u) − 1)).
-/

open Real

namespace ReverseBiasLeakageThroughAPolar

/-- The forward minus the backward current between the trap level and the transport level equals the forward current times 1 − exp(−(mg − mc)). Currents are in units of the elementary charge times the number of steps per area times the emission coefficient. -/
theorem net_step_current_eq_forward_mul_bias_factor (et ec mg mc fc ft : ℝ) (efc : fc = 1 / (1 + exp (ec - mc)))
    (eft : ft = 1 / (1 + exp (et - mg))) :
    ft * (1 - fc) - exp (ec - et) * fc * (1 - ft) = ft * (1 - fc) * (1 - exp (-(mg - mc))) := by
  subst eft efc
  simp only [Real.exp_add, Real.exp_sub, Real.exp_neg]
  field_simp
  ring

/-- The relative Poole–Frenkel current times 1 − exp(−w) has slope 1 with respect to w at zero bias. The conductance there is thus q/kT times the Poole–Frenkel current at F₀. -/
theorem corrected_poole_frenkel_slope_at_zero_bias (u s : ℝ) (hu : 0 < u) (hs : 0 < s) :
    deriv (fun w ↦ (1 + w / u) * exp (s * (√(1 + w / u) - 1)) * (1 - exp (-w))) 0 = 1 := by
  have hder : HasDerivAt (fun w ↦ (1 + w / u) * exp (s * (√(1 + w / u) - 1)) * (1 - exp (-w))) _ 0 :=
    ((((hasDerivAt_id' _).div_const u).const_add 1).fun_mul ((((((hasDerivAt_id' _).div_const u).const_add 1).sqrt (by positivity)).sub_const 1).const_mul s).exp).fun_mul ((hasDerivAt_id' _).fun_neg.exp.const_sub 1)
  rw [hder.deriv]
  norm_num

/-- If the barrier has no field at zero bias, the factor 1 − exp(−v) in the drift–diffusion current under reverse bias cancels against the denominator 1 − exp(−qFd/kT). The field factor v/d = qF/kT is left. -/
theorem bias_factor_cancels_without_equilibrium_field (d v : ℝ) (hd : 0 < d) (hv : 0 < v) (hne : 1 - exp ((-(v / d)) * d) ≠ 0) :
    v / d * (1 - exp (-v)) / (1 - exp ((-(v / d)) * d)) = v / d := by
  grind

/-- Without the factor 1 − exp(−w), the relative Poole–Frenkel current has slope (1 + s/2)/u with respect to w at zero bias. -/
theorem uncorrected_poole_frenkel_slope_at_zero_bias (u s : ℝ) (hu : 0 < u) (hs : 0 < s) :
    deriv (fun w ↦ (1 + w / u) * exp (s * (√(1 + w / u) - 1))) 0 = (1 + s / 2) / u := by
  have hder : HasDerivAt (fun w ↦ (1 + w / u) * exp (s * (√(1 + w / u) - 1))) _ 0 :=
    (((hasDerivAt_id' _).div_const u).const_add 1).fun_mul ((((((hasDerivAt_id' _).div_const u).const_add 1).sqrt (by positivity)).sub_const 1).const_mul s).exp
  rw [hder.deriv]
  simp
  ring

end ReverseBiasLeakageThroughAPolar
